import Mathlib

/-!
# Dissociative oxygen adsorption on pairs of sites

O₂ molecules strike a surface that is initially free of atomic oxygen and consists of cells with two sites each. A molecule can dissociate only in a cell with both sites empty, with probability s₀, and then fills both. Oxygen atoms neither leave the surface nor react. They are either continually redistributed at random over all sites, or fixed in their cells.

The fractional oxygen coverage is θ. The variable x = 2s₀Φ/Nₛ is the scaled fluence, where Φ is the number of incident molecules per area and Nₛ the number of sites per area. The variable u = θ/(1 − θ) is the value of x at which redistributed atoms reach the coverage θ. Fixed atoms reach the same coverage at x = −ln(1 − θ) = ln(1 + u).
-/

open Real

namespace DissociativeOxygenAdsorptionOnPairsOf

/-- For x > 0, the coverage θ = x/(1 + x) satisfies the rate equation for redistributed atoms, dθ/dx = (1 − θ)². -/
theorem redistributed_coverage_satisfies_rate_equation (x : ℝ) (hx : 0 < x) :
    deriv (fun x ↦ x / (1 + x)) x = (1 - x / (1 + x)) ^ 2 := by
  have hder : HasDerivAt (fun x ↦ x / (1 + x)) _ x :=
    (hasDerivAt_id' _).fun_div ((hasDerivAt_id' _).const_add 1) (by positivity)
  rw [hder.deriv]
  field_simp
  ring

/-- The ratio of the fluences at which fixed and redistributed atoms reach the same coverage is ln(1 + u)/u. For u > 0, its derivative with respect to u is [u/(1 + u) − ln(1 + u)]/u². -/
theorem deriv_fixed_to_redistributed_fluence_ratio (u : ℝ) (hu : 0 < u) :
    deriv (fun u ↦ log (1 + u) / u) u = (u / (1 + u) - log (1 + u)) / u ^ 2 := by
  have hder : HasDerivAt (fun u ↦ log (1 + u) / u) _ u :=
    (((hasDerivAt_id' _).const_add 1).log (by positivity)).fun_div (hasDerivAt_id' _) (by positivity)
  rw [hder.deriv]
  ring

end DissociativeOxygenAdsorptionOnPairsOf
